import Mathlib

/-!
# Charge neutrality level between two narrow bands

A semiconductor has a full valence band centred at energy e1 and an empty conduction band centred at e2, higher by the separation dd > 0. Both bands are taken in the limit of zero width. Their weights Av (valence) and Ac (conduction) are the numbers of states per formula unit and per spin. The energy zero is chosen so that e1 is positive. The on-site Green function, summed over the orbitals of one formula unit, is then G(E) = Av/(E − e1) + Ac/(E − e2) at an energy E in the gap. The charge neutrality level is the energy in the gap at which G vanishes. Here ecnl stands for the value (Av·e2 + Ac·e1)/(Av + Ac), in which each band centre is multiplied by the weight of the other band.
-/

open Real

namespace ChargeNeutralityLevelBetweenTwoNarrow

/-- The summed on-site Green function of the two narrow bands is zero at the energy ecnl. -/
theorem green_function_vanishes_at_neutrality_level (Av Ac e1 dd e2 ecnl : ℝ) (hAv : 0 < Av) (hAc : 0 < Ac) (he1 : 0 < e1) (hdd : 0 < dd)
    (hne : ecnl - e1 ≠ 0) (hne1 : ecnl - e2 ≠ 0) (ee2 : e2 = e1 + dd)
    (eecnl : ecnl = (Av * e2 + Ac * e1) / (Av + Ac)) :
    Av / (ecnl - e1) + Ac / (ecnl - e2) = 0 := by
  subst eecnl ee2
  grind

/-- The charge neutrality level and the centre of gravity of the spectrum, in which each band centre is weighted by its own band's weight, add up to the sum of the two band centres. -/
theorem neutrality_level_add_centre_of_gravity (Av Ac e1 dd e2 ecnl : ℝ) (hAv : 0 < Av) (hAc : 0 < Ac) (he1 : 0 < e1) (hdd : 0 < dd)
    (ee2 : e2 = e1 + dd) (eecnl : ecnl = (Av * e2 + Ac * e1) / (Av + Ac)) :
    ecnl + (Av * e1 + Ac * e2) / (Av + Ac) = e1 + e2 := by
  subst eecnl ee2
  field_simp
  ring

end ChargeNeutralityLevelBetweenTwoNarrow
